import Mathlib

/-!
# Error propagation for the tin current and the background current from two pad readings

Tin is plated at its limiting current on flush square pads beneath a slowly reciprocating paddle. In the Lévêque and quasi-steady limits, the cycle-averaged current density is a constant background b, equal on all pads, plus a tin contribution proportional to L^(−1/3), where L is the pad length.

The symbols p1 and p2 are the positive measured cycle-averaged cathodic current densities on a short pad and on a pad eight times as long. With a the tin contribution on the long pad, p1 = b + 2a and p2 = b + a, so a = p1 − p2 and b = 2·p2 − p1. The readings have independent errors with the same standard uncertainty σ. Variances and covariances of a and b are then σ² times sums of products of their partial derivatives with respect to p1 and p2.
-/

open Real

namespace ErrorPropagationForTheTinCurrent

/-- The squares of the partial derivatives of the background b = 2·p2 − p1 with respect to the readings p1 and p2 add up to 5. This sum is the factor multiplying σ² in the variance of b. -/
theorem background_squared_sensitivities_sum_eq_five (p1 p2 : ℝ) (hp1 : 0 < p1) (hp2 : 0 < p2) :
    (deriv (fun p1 ↦ 2 * p2 - p1) p1) ^ 2 + (deriv (fun p2 ↦ 2 * p2 - p1) p2) ^ 2 = 5 := by
  have hder1 : HasDerivAt (fun p1 ↦ 2 * p2 - p1) _ p1 :=
    (hasDerivAt_id' _).const_sub (2 * p2)
  have hder2 : HasDerivAt (fun p2 ↦ 2 * p2 - p1) _ p2 :=
    ((hasDerivAt_id' _).const_mul 2).sub_const p1
  rw [hder1.deriv, hder2.deriv]
  ring

/-- The products of the partial derivatives of the tin contribution a = p1 − p2 and the background b = 2·p2 − p1, taken with respect to the same reading and summed over p1 and p2, give −3. This sum is the factor multiplying σ² in the covariance of a and b. -/
theorem tin_background_sensitivity_products_sum_eq_neg_three (p1 p2 : ℝ) (hp1 : 0 < p1) (hp2 : 0 < p2) :
    deriv (fun p1 ↦ p1 - p2) p1 * deriv (fun p1 ↦ 2 * p2 - p1) p1 + deriv (fun p2 ↦ p1 - p2) p2 * deriv (fun p2 ↦ 2 * p2 - p1) p2 = -3 := by
  have hder1 : HasDerivAt (fun p1 ↦ p1 - p2) _ p1 :=
    (hasDerivAt_id' _).sub_const p2
  have hder2 : HasDerivAt (fun p1 ↦ 2 * p2 - p1) _ p1 :=
    (hasDerivAt_id' _).const_sub (2 * p2)
  have hder3 : HasDerivAt (fun p2 ↦ p1 - p2) _ p2 :=
    (hasDerivAt_id' _).const_sub p1
  have hder4 : HasDerivAt (fun p2 ↦ 2 * p2 - p1) _ p2 :=
    ((hasDerivAt_id' _).const_mul 2).sub_const p1
  rw [hder1.deriv, hder2.deriv, hder3.deriv, hder4.deriv]
  ring

end ErrorPropagationForTheTinCurrent
